import Mathlib

/-!
# CCSDT amplitude equation and weak-coupling energy in a four-electron model

Four electrons occupy spin orbitals at zero energy; the virtual orbitals lie at Δ, the energy unit. The interaction has strength g > 0. The CCSDT cluster operator is T = αA + βB + τC, with double excitations A, B and a triple excitation C. The energy is E = g(α + β), and the amplitudes make these residuals vanish:

r_A = g + 2α + gτ − gα²,
r_B = g + 2β − gβ²,
r_C = (3 − E)τ + gα(1 + β).

In the theorems, be is β and xx is gα, so 3 − g·be − xx is 3 − E. On the branch vanishing with g, als and bes are the expansions of α and β through g⁵, and Es is that of E through g⁶; these polynomials are taken as given.
-/

open Real

namespace CcsdtAmplitudeEquationAndWeakCoupling

/-- With x = gα, the expression (g² + 2x − x²)(3 − E) − g²(1 + β)x, which is g(3 − E)r_A with τ eliminated by r_C = 0, equals the cubic x³ − (5 − gβ)x² + [2(3 − gβ) − g²(2 + β)]x + g²(3 − gβ). -/
theorem eliminating_triples_amplitude_gives_cubic (g be xx : ℝ) (hg : 0 < g) :
    (g ^ 2 + 2 * xx - xx ^ 2) * (3 - g * be - xx) - g ^ 2 * (1 + be) * xx = xx ^ 3 - (5 - g * be) * xx ^ 2 + (2 * (3 - g * be) - g ^ 2 * (2 + be)) * xx + g ^ 2 * (3 - g * be) := by
  ring

/-- Inserting the truncated series −g/2 + g³/24 + g⁴/24 + g⁵/72 for α and −g/2 + g³/8 − g⁵/16 for β into the CCSDT energy g(α + β) gives −g² + g⁴/6 + g⁵/24 − 7g⁶/144. -/
theorem ccsdt_energy_series_from_doubles_amplitude_series (g Es als bes : ℝ) (hg : 0 < g)
    (eEs : Es = (-g ^ 2) + g ^ 4 / 6 + g ^ 5 / 24 - 7 * g ^ 6 / 144)
    (eals : als = (-g) / 2 + g ^ 3 / 24 + g ^ 4 / 24 + g ^ 5 / 72)
    (ebes : bes = (-g) / 2 + g ^ 3 / 8 - g ^ 5 / 16) :
    g * (als + bes) = Es := by
  subst ebes eals eEs
  ring

end CcsdtAmplitudeEquationAndWeakCoupling
